import Mathlib

/-!
# Morse oscillator: level sensitivities and the slopes of the rotational constants

A diatomic molecule in a ¹Σ state, with reduced mass μ, vibrates in the Morse potential V₀[1 − exp(−a(r − rₑ))]². In the theorems VV is the well depth V₀, aa the inverse range a, CC = ħ²/2μ, nn = v + ½ for vibrational quantum number v, uu is u = (v + ½)a√(C/V₀) with C = CC, and bb is b = a·rₑ.

With r extended over the whole line, the rotationless bound levels (u < 1), measured from the minimum, are Eᵥ = V₀(2u − u²). Rotation adds Bᵥλ − Dᵥλ² + …, where λ = J(J + 1). Near the bottom of the well, to first order in u, the rotational constant is Bᵥ ≈ Bₑ[1 − 3(b − 1)u/b²], with Bₑ = C/rₑ², and the centrifugal distortion constant Dᵥ is proportional to 1 + (13b² − 54b + 57)u/(4b²). These expressions are taken as given.
-/

open Real

namespace MorseOscillatorLevelSensitivitiesAndThe

/-- At fixed v, a and C, the Morse level Eᵥ = V₀(2u − u²) satisfies V₀ ∂Eᵥ/∂V₀ = V₀u. -/
theorem morse_level_sensitivity_to_well_depth (VV aa CC nn uu : ℝ) (hVV : 0 < VV) (haa : 0 < aa) (hCC : 0 < CC) (hnn : 0 < nn)
    (euu : uu = nn * aa * √(CC / VV)) :
    VV * deriv (fun VV ↦ VV * (2 * (nn * aa * √(CC / VV)) - (nn * aa * √(CC / VV)) ^ 2)) VV = VV * uu := by
  subst euu
  have hder : HasDerivAt (fun VV ↦ VV * (2 * (nn * aa * √(CC / VV)) - (nn * aa * √(CC / VV)) ^ 2)) _ VV :=
    (hasDerivAt_id' _).fun_mul ((((((hasDerivAt_const _ CC).fun_div (hasDerivAt_id' _) (by positivity)).sqrt (by positivity)).const_mul (nn * aa)).const_mul 2).fun_sub (((((hasDerivAt_const _ CC).fun_div (hasDerivAt_id' _) (by positivity)).sqrt (by positivity)).const_mul (nn * aa)).fun_pow 2))
  rw [hder.deriv]
  grind

/-- At fixed v, V₀ and C, the Morse level Eᵥ = V₀(2u − u²) satisfies a ∂Eᵥ/∂a = 2V₀u(1 − u). -/
theorem morse_level_sensitivity_to_inverse_range (VV aa CC nn uu : ℝ) (hVV : 0 < VV) (haa : 0 < aa) (hCC : 0 < CC) (hnn : 0 < nn)
    (euu : uu = nn * aa * √(CC / VV)) :
    aa * deriv (fun aa ↦ VV * (2 * (nn * aa * √(CC / VV)) - (nn * aa * √(CC / VV)) ^ 2)) aa = 2 * VV * uu * (1 - uu) := by
  subst euu
  have hder : HasDerivAt (fun aa ↦ VV * (2 * (nn * aa * √(CC / VV)) - (nn * aa * √(CC / VV)) ^ 2)) _ aa :=
    (((((hasDerivAt_id' _).const_mul nn).mul_const (√(CC / VV))).const_mul 2).fun_sub ((((hasDerivAt_id' _).const_mul nn).mul_const (√(CC / VV))).fun_pow 2)).const_mul VV
  rw [hder.deriv]
  ring

/-- The numerator 13b² − 54b + 57 of the coefficient of u in the first-order distortion constant equals 13(b − 27/13)² + 12/13, a nonnegative term plus a positive constant. -/
theorem distortion_slope_numerator_completed_square (bb : ℝ) (hbb : 0 < bb) :
    13 * bb ^ 2 - 54 * bb + 57 = 13 * (bb - 27 / 13) ^ 2 + 12 / 13 := by
  ring

/-- For b > 0, the coefficient 3(b − 1)/b² of −u in the first-order expression for Bᵥ/Bₑ falls short of 3/4 by the nonnegative amount 3(b − 2)²/(4b²). -/
theorem rotational_slope_coefficient_gap_to_three_quarters (bb : ℝ) (hbb : 0 < bb) :
    3 / 4 - 3 * (bb - 1) / bb ^ 2 = 3 * (bb - 2) ^ 2 / (4 * bb ^ 2) := by
  field_simp
  ring

end MorseOscillatorLevelSensitivitiesAndThe
